import Mathlib

/-!
# Copper etching: a stirring test and thermal expansion

Copper foil etches in stirred ferric chloride. Ferric ions cross a liquid film and then react at the metal, in a steady state. The reaction is irreversible and of first order, with rate constant kk (flux of consumed ions divided by their concentration at the metal). The film has the mass-transfer coefficient hh (flux divided by the concentration difference across the film). In the stirring test, hh doubles while kk, the bulk concentration and the temperature stay fixed; (kk + 2 * hh) / (2 * (kk + hh)) is the etch rate before the change divided by the rate after it.

The foil also expands freely and equally in all directions when heated. Here al is the linear expansion coefficient, y the temperature change from a reference temperature, and 1 + al * y the factor by which every length grows.
-/

open Real

namespace CopperEtchingAStirringTestAnd

/-- Subtracting from one the ratio of the etch rates before and after hh doubles, and multiplying by two, gives kk / (kk + hh). This is the film's share of the total resistance at the original stirring. -/
theorem film_resistance_share_from_doubled_transfer (kk hh : ℝ) (hkk : 0 < kk) (hhh : 0 < hh) :
    2 * (1 - (kk + 2 * hh) / (2 * (kk + hh))) = kk / (kk + hh) := by
  field_simp
  ring

/-- At the reference temperature, the derivative of the logarithm of the volume with respect to the temperature change is three times the linear expansion coefficient. -/
theorem relative_volume_expansion_eq_three_mul_linear (al : ℝ) (hal : 0 < al) :
    deriv (fun y ↦ log ((1 + al * y) ^ 3)) 0 = 3 * al := by
  have hder : HasDerivAt (fun y ↦ log ((1 + al * y) ^ 3)) _ 0 :=
    ((((hasDerivAt_id' _).const_mul al).const_add 1).fun_pow 3).log (by positivity)
  rw [hder.deriv]
  ring

end CopperEtchingAStirringTestAnd
